import Mathlib

/-!
# Skipper amplifier: number of samples and dark charge

A skipper amplifier reads several charge packets in sequence and averages N samples of each. Sample errors have mean zero and standard deviation s (in electrons), and are uncorrelated with each other and with the dark charge. Waiting packets gain dark electrons independently at one constant rate; a packet gains none during its own sampling. The expected dark charge is subtracted.

d is the expected dark charge, in electrons averaged over the packets, that each sample per packet adds through waiting. Apart from a part independent of N, the variance of the charge estimate is s²/N + N·d averaged over the packets, and s²/N + 2·N·d for the packet read last. N is treated as a positive real number. The average is smallest at N = s/√d, and r is the number of samples divided by this optimum.
-/

open Real

namespace SkipperAmplifierNumberOfSamplesAnd

/-- With s/√d samples per packet, the N-dependent part of the mean variance equals 2·s·√d. -/
theorem mean_variance_at_optimum (s d : ℝ) (hs : 0 < s) (hd : 0 < d) :
    s ^ 2 / (s / √d) + s / √d * d = 2 * s * √d := by
  field_simp
  rw [Real.sq_sqrt (by positivity)]
  ring

/-- Going from N to N + 1 samples per packet changes the mean variance by d − s²/(N·(N + 1)). -/
theorem mean_variance_change_for_one_more_sample (s d N : ℝ) (hs : 0 < s) (hd : 0 < d) (hN : 0 < N) :
    s ^ 2 / (N + 1) + (N + 1) * d - (s ^ 2 / N + N * d) = d - s ^ 2 / (N * (N + 1)) := by
  field_simp
  ring

/-- With r times the optimum number of samples, the N-dependent part of the mean variance equals (r + 1/r)·s·√d. -/
theorem mean_variance_at_multiple_of_optimum (s d r : ℝ) (hs : 0 < s) (hd : 0 < d) (hr : 0 < r) :
    s ^ 2 / (r * s / √d) + r * s / √d * d = (r + 1 / r) * s * √d := by
  field_simp
  rw [Real.sq_sqrt (by positivity)]
  ring

/-- For the packet read last, the derivative of the variance with respect to N is zero at N = s/√(2·d). -/
theorem last_packet_variance_stationary (s d : ℝ) (hs : 0 < s) (hd : 0 < d) :
    deriv (fun N ↦ s ^ 2 / N + 2 * N * d) (s / √(2 * d)) = 0 := by
  have hder : HasDerivAt (fun N ↦ s ^ 2 / N + 2 * N * d) _ (s / √(2 * d)) :=
    ((hasDerivAt_const _ (s ^ 2)).fun_div (hasDerivAt_id' _) (by positivity)).fun_add (((hasDerivAt_id' _).const_mul 2).mul_const d)
  rw [hder.deriv]
  grind

end SkipperAmplifierNumberOfSamplesAnd
